import Mathlib

/-!
# Strain relaxation by misfit dislocations in an annealed SiGe layer

A compressed SiGe layer on a thick Si substrate is annealed at constant temperature and relaxes through misfit dislocations. Strains are counted as positive magnitudes. The strain relieved since the start is z. The initial excess strain g is the in-plane strain at the start minus the equilibrium residual strain, so g − z is the excess that remains. The initial source content q is the strain that the effective dislocation source length present at the start would relieve.

The glide speed of the threading dislocations is taken as proportional to g − z, and the number of moving threads as proportional to (g − z)(z + q). With time t and a rate constant K, this gives the rate equation dz/dt = K(g − z)²(z + q), with z = 0 at t = 0.
-/

open Real

namespace StrainRelaxationByMisfitDislocationsIn

/-- The reciprocal of the relaxation rate, with K divided out, splits into partial fractions in 1/(g − z)², 1/(g − z) and 1/(z + q). -/
theorem inverse_relaxation_rate_partial_fractions (z g q : ℝ) (hz : 0 < z) (hg : 0 < g) (hq : 0 < q) (hne : (g - z) ^ 2 * (z + q) ≠ 0)
    (hne1 : (g + q) * (g - z) ^ 2 ≠ 0) (hne2 : (g + q) ^ 2 * (g - z) ≠ 0) :
    1 / ((g - z) ^ 2 * (z + q)) = 1 / ((g + q) * (g - z) ^ 2) + 1 / ((g + q) ^ 2 * (g - z)) + 1 / ((g + q) ^ 2 * (z + q)) := by
  grind

/-- The derivative of the closed expression for Kt with respect to the relieved strain z is 1/((g − z)²(z + q)), as the rate equation requires. -/
theorem deriv_time_law_eq_inverse_relaxation_rate (z g q : ℝ) (hz : 0 < z) (hg : 0 < g) (hq : 0 < q) (hne : q * (g - z) ≠ 0)
    (hne1 : g - z ≠ 0) (hne2 : (g - z) ^ 2 * (z + q) ≠ 0) :
    deriv (fun z ↦ log (g * (z + q) / (q * (g - z))) / (g + q) ^ 2 + (1 / (g - z) - 1 / g) / (g + q)) z = 1 / ((g - z) ^ 2 * (z + q)) := by
  have hder : HasDerivAt (fun z ↦ log (g * (z + q) / (q * (g - z))) / (g + q) ^ 2 + (1 / (g - z) - 1 / g) / (g + q)) _ z :=
    ((((((hasDerivAt_id' _).add_const q).const_mul g).fun_div (((hasDerivAt_id' _).const_sub g).const_mul q) hne).log (by positivity)).div_const ((g + q) ^ 2)).fun_add ((((hasDerivAt_const _ 1).fun_div ((hasDerivAt_id' _).const_sub g) hne1).sub_const (1 / g)).div_const (g + q))
  rw [hder.deriv]
  field_simp
  ring

/-- At the relieved strain (g − 2q)/3, the relaxation rate divided by K equals 4(g + q)³/27. -/
theorem relaxation_rate_at_one_third_g_sub_two_q (g q : ℝ) (hg : 0 < g) (hq : 0 < q) :
    (g - (g - 2 * q) / 3) ^ 2 * ((g - 2 * q) / 3 + q) = 4 * (g + q) ^ 3 / 27 := by
  ring

end StrainRelaxationByMisfitDislocationsIn
